import Mathlib

/-!
# Gas amounts in ammonium halide deposition

Ammonia and a hydrogen halide HX in an ideal gas mixture can combine to solid NH₄X, which takes up equal amounts of both. n1 and n2 are the current amounts of NH₃ and HX in the gas. If the gas holds only these two and its pressure is constant, 1/n1 + 1/n2 − 4/(n1 + n2) is the decrease of ln(p(NH₃) p(HX)/p₀²) per amount of solid formed, with partial pressures p and standard pressure p₀.

In the example with HX = HCl, the gas comes from a silicon nitride reactor with the sole reaction 3 SiH₂Cl₂ + 4 NH₃ → Si₃N₄ + 6 HCl + 6 H₂. The nitride stays in the reactor. rs is the amount of NH₃ fed per mole of SiH₂Cl₂ fed, and xs is the fraction of the SiH₂Cl₂ that reacts.
-/

open Real

namespace GasAmountsInAmmoniumHalideDeposition

/-- For positive amounts of NH₃ and HX, the sum of their reciprocals minus four divided by their combined amount equals the squared difference of the amounts, divided by the product of the two amounts and their sum. -/
theorem reciprocal_amounts_sub_eq_sq_difference_div (n1 n2 : ℝ) (hn1 : 0 < n1) (hn2 : 0 < n2) :
    1 / n1 + 1 / n2 - 4 / (n1 + n2) = (n1 - n2) ^ 2 / (n1 * n2 * (n1 + n2)) := by
  field_simp
  ring

/-- Per mole of SiH₂Cl₂ fed, the outlet amounts of SiH₂Cl₂, NH₃, HCl and H₂ add up to 1 + rs + 5xs/3 moles. -/
theorem outlet_gas_total_per_dichlorosilane_fed (xs rs : ℝ) (hxs : 0 < xs) (hrs : 0 < rs) :
    1 - xs + (rs - 4 * xs / 3) + 2 * xs + 2 * xs = 1 + rs + 5 * xs / 3 := by
  ring

end GasAmountsInAmmoniumHalideDeposition
